import Mathlib

/-!
# Viscosity and diffusion in a binary gas mixture

A dilute classical gas mixture of two species is treated in the first Chapman–Enskog approximation, with elastic pair collisions through central forces. M1 and M2 are the molecular masses, m = M1·M2/(M1 + M2) is the reduced mass, nn the total number density and q = k_B·T.

For collisions between unlike molecules, W11 = √(q/(2πm)) ∫₀^∞ e^(−t²) t⁵ Q₁ dt and W22 = √(q/(2πm)) ∫₀^∞ e^(−t²) t⁷ Q₂ dt. Here Qₗ = ∫(1 − cosˡχ) dσ, with deflection angle χ and differential cross section dσ, and t² = m·g²/(2q) with relative speed g. The ratio A* = W22/(2·W11) gives s = 5/(3A*).

The diffusion coefficient is D₁₂ = 3q/(16·nn·m·W11), and the viscosity parameter of the unlike pair is μ₁₂ = 5q/(8·W22).
-/

open Real

namespace ViscosityAndDiffusionInABinary

/-- With μ₁₂ and D₁₂ given by their collision-integral expressions, μ₁₂ equals 5/(3A*) times the number density, the reduced mass and D₁₂. -/
theorem unlike_pair_viscosity_eq_diffusion_coefficient_mul (m q nn W11 W22 : ℝ) (hm : 0 < m) (hq : 0 < q) (hnn : 0 < nn) (hW11 : 0 < W11)
    (hW22 : 0 < W22) :
    5 * q / (8 * W22) = 5 / (3 * W22 / (2 * W11)) * nn * m * (3 * q / (16 * nn * m * W11)) := by
  field_simp
  ring

/-- The factor (s + M2/M1)(s + M1/M2) − (s − 1)², which occurs in the determinant of the linear equations for the mixture viscosity, equals s(M1 + M2)²/(M1·M2). -/
theorem viscosity_determinant_mass_factor (s M1 M2 : ℝ) (hs : 0 < s) (hM1 : 0 < M1) (hM2 : 0 < M2) :
    (s + M2 / M1) * (s + M1 / M2) - (s - 1) ^ 2 = s * (M1 + M2) ^ 2 / (M1 * M2) := by
  field_simp
  ring

end ViscosityAndDiffusionInABinary
